import Mathlib

/-!
# Oxide liner in a deep via: flux slope at the floor and sensitivity of the half-depth thickness

An oxide liner grows from TEOS on the wall of a deep round via of diameter dia and depth dep. One species flies without gas collisions. On striking the wall it reacts with a small, uniform sticking probability stick, or else leaves by the cosine law. The flux is steady, the bore keeps its shape, and loss at the floor is neglected. In the diffusion approximation, the wall flux at depth z relative to that at the mouth is cosh(√(3·stick)·(dep − z)/dia) / cosh(√(3·stick)·dep/dia). This profile is taken as given.

The liner thickness is proportional to the flux. With x the thickness at the mouth and y the thickness at the foot of the wall, the profile predicts the thickness √(y·(x + y)/2) at half depth. Its partial derivatives carry reading errors in x and y into this prediction.
-/

open Real

namespace OxideLinerInADeepVia

/-- The derivative of the relative wall flux with respect to depth z vanishes at z = dep, which is the boundary condition for a floor without loss. -/
theorem flux_profile_has_zero_slope_at_floor (dia dep stick : ℝ) (hdia : 0 < dia) (hdep : 0 < dep) (hstick : 0 < stick) :
    deriv (fun z ↦ cosh (√(3 * stick) * (dep - z) / dia) / cosh (√(3 * stick) * dep / dia)) dep = 0 := by
  have hder : HasDerivAt (fun z ↦ cosh (√(3 * stick) * (dep - z) / dia) / cosh (√(3 * stick) * dep / dia)) _ dep :=
    ((((hasDerivAt_id' _).const_sub dep).const_mul (√(3 * stick))).div_const dia).cosh.div_const (cosh (√(3 * stick) * dep / dia))
  rw [hder.deriv]
  norm_num

/-- At fixed foot thickness y, the derivative of the predicted half-depth thickness with respect to the mouth thickness x equals y divided by four times the predicted thickness. -/
theorem half_depth_prediction_deriv_wrt_mouth_thickness (x y : ℝ) (hx : 0 < x) (hy : 0 < y) :
    deriv (fun x ↦ √(y * (x + y) / 2)) x = y / (4 * √(y * (x + y) / 2)) := by
  have hder : HasDerivAt (fun x ↦ √(y * (x + y) / 2)) _ x :=
    ((((hasDerivAt_id' _).add_const y).const_mul y).div_const 2).sqrt (by positivity)
  rw [hder.deriv]
  ring

/-- At fixed mouth thickness x, the derivative of the predicted half-depth thickness with respect to the foot thickness y equals x + 2y divided by four times the predicted thickness. -/
theorem half_depth_prediction_deriv_wrt_foot_thickness (x y : ℝ) (hx : 0 < x) (hy : 0 < y) :
    deriv (fun y ↦ √(y * (x + y) / 2)) y = (x + 2 * y) / (4 * √(y * (x + y) / 2)) := by
  have hder : HasDerivAt (fun y ↦ √(y * (x + y) / 2)) _ y :=
    (((hasDerivAt_id' _).fun_mul ((hasDerivAt_id' _).const_add x)).div_const 2).sqrt (by positivity)
  rw [hder.deriv]
  ring

end OxideLinerInADeepVia
